import Mathlib

/-!
# Apparent activation energy of entropy-driven NiSi₂ nucleation

NiSi₂ nucleates from NiSi and Si at temperature t > tc, with driving force per volume g ∝ t−tc. A nucleus of linear size x has surface ar·x², volume vo·x³ and interface energy per area gm; elastic energy is neglected. The steady rate is I = I₀·exp[−(q+barrier)/(k·t)], with Boltzmann constant k and additional activation energy q. Film 1 has barrier Bs = bb/(t−tc)²; epitaxial film 2, with half the interface energy, has Bs/8. Both share t, tc, q and I₀; tc, q, bb and I₀ are temperature independent.

lnI and lnI2 are ln(I₁/I₀) and ln(I₂/I₀); Ls and l denote ln(I₂/I₁). Eos and Ees are the apparent activation energies k·t²·d(ln I)/dt of films 1 and 2, and dd is Eos−Ees. Ax and a denote the amplification factor dd/(k·t·l), from which tc is inferred as t·(Ax−3)/(Ax−1).
-/

open Real

namespace ApparentActivationEnergyOfEntropyDriven

/-- At the critical size x = 2·ar·gm/(3·vo·g), the work ar·gm·x² − vo·g·x³ of forming a nucleus equals 4·ar³·gm³/(27·vo²·g²). -/
theorem formation_work_at_critical_size (ar vo gm g : ℝ) (har : 0 < ar) (hvo : 0 < vo) (hgm : 0 < gm) (hg : 0 < g) :
    ar * gm * (2 * ar * gm / (3 * vo * g)) ^ 2 - vo * g * (2 * ar * gm / (3 * vo * g)) ^ 3 = 4 * ar ^ 3 * gm ^ 3 / (27 * vo ^ 2 * g ^ 2) := by
  field_simp
  ring

/-- With the barrier Bs = bb/(t − tc)², the apparent activation energy k·t²·d(ln I)/dt of film 1 equals q + Bs + 2·t·Bs/(t − tc). -/
theorem apparent_activation_energy_with_temperature_dependent_barrier (t tc q bb k Bs : ℝ) (ht : 0 < t) (htc : 0 < tc) (hq : 0 < q) (hbb : 0 < bb) (hk : 0 < k)
    (hne : (t - tc) ^ 2 ≠ 0) (hne1 : t - tc ≠ 0) (eBs : Bs = bb / (t - tc) ^ 2) :
    k * t ^ 2 * deriv (fun t ↦ (-(q + bb / (t - tc) ^ 2)) / (k * t)) t = q + Bs + 2 * t * Bs / (t - tc) := by
  subst eBs
  have hder : HasDerivAt (fun t ↦ (-(q + bb / (t - tc) ^ 2)) / (k * t)) _ t :=
    (((hasDerivAt_const _ bb).fun_div (((hasDerivAt_id' _).sub_const tc).fun_pow 2) hne).const_add q).fun_neg.fun_div ((hasDerivAt_id' _).const_mul k) (by positivity)
  rw [hder.deriv]
  field_simp
  ring

/-- For two films at the same temperature with barriers Bs and Bs/8, the barrier of film 1 follows from the logarithm Ls of the rate ratio as Bs = 8·k·t·Ls/7. -/
theorem barrier_from_log_rate_ratio (t tc q bb k Bs lnI lnI2 Ls : ℝ) (ht : 0 < t) (htc : 0 < tc) (hq : 0 < q) (hbb : 0 < bb)
    (hk : 0 < k) (hne : (t - tc) ^ 2 ≠ 0) (eBs : Bs = bb / (t - tc) ^ 2)
    (elnI : lnI = (-(q + Bs)) / (k * t)) (elnI2 : lnI2 = (-(q + Bs / 8)) / (k * t))
    (eLs : Ls = lnI2 - lnI) :
    8 * k * t * Ls / 7 = Bs := by
  subst eLs elnI2 elnI eBs
  field_simp
  ring

/-- The energy q follows from the apparent activation energies of film 1 and of film 2, whose barrier is one eighth as large, as q = (8·Ees − Eos)/7. -/
theorem q_from_two_apparent_activation_energies (t tc q bb k Ees Eos : ℝ) (ht : 0 < t) (htc : 0 < tc) (hq : 0 < q) (hbb : 0 < bb)
    (hk : 0 < k) (hne : (t - tc) ^ 2 ≠ 0)
    (eEes : Ees = k * t ^ 2 * deriv (fun t ↦ (-(q + bb / (t - tc) ^ 2 / 8)) / (k * t)) t)
    (eEos : Eos = k * t ^ 2 * deriv (fun t ↦ (-(q + bb / (t - tc) ^ 2)) / (k * t)) t) :
    (8 * Ees - Eos) / 7 = q := by
  subst eEos eEes
  have hder1 : HasDerivAt (fun t ↦ (-(q + bb / (t - tc) ^ 2 / 8)) / (k * t)) _ t :=
    ((((hasDerivAt_const _ bb).fun_div (((hasDerivAt_id' _).sub_const tc).fun_pow 2) hne).div_const 8).const_add q).fun_neg.fun_div ((hasDerivAt_id' _).const_mul k) (by positivity)
  have hder2 : HasDerivAt (fun t ↦ (-(q + bb / (t - tc) ^ 2)) / (k * t)) _ t :=
    (((hasDerivAt_const _ bb).fun_div (((hasDerivAt_id' _).sub_const tc).fun_pow 2) hne).const_add q).fun_neg.fun_div ((hasDerivAt_id' _).const_mul k) (by positivity)
  rw [hder1.deriv, hder2.deriv]
  field_simp
  ring

/-- At fixed t and dd, and for Ax = dd/(k·t·l) ≠ 1, l times the derivative with respect to l of the inferred temperature tc = t·(Ax − 3)/(Ax − 1) equals −2·t·Ax/(Ax − 1)². -/
theorem sensitivity_of_inferred_tc_to_log_rate_ratio (t k dd l Ax : ℝ) (ht : 0 < t) (hk : 0 < k) (hdd : 0 < dd) (hl : 0 < l)
    (hne : dd / (k * t * l) - 1 ≠ 0) (hne1 : (Ax - 1) ^ 2 ≠ 0) (eAx : Ax = dd / (k * t * l)) :
    l * deriv (fun l ↦ t * (dd / (k * t * l) - 3) / (dd / (k * t * l) - 1)) l = (-2) * t * Ax / (Ax - 1) ^ 2 := by
  subst eAx
  have hder : HasDerivAt (fun l ↦ t * (dd / (k * t * l) - 3) / (dd / (k * t * l) - 1)) _ l :=
    ((((hasDerivAt_const _ dd).fun_div ((hasDerivAt_id' _).const_mul (k * t)) (by positivity)).sub_const 3).const_mul t).fun_div (((hasDerivAt_const _ dd).fun_div ((hasDerivAt_id' _).const_mul (k * t)) (by positivity)).sub_const 1) hne
  rw [hder.deriv]
  field_simp
  ring

/-- For a positive amplification factor a ≠ 1, the factor a/(a − 1)² in the sensitivity of the inferred tc has the derivative −(a + 1)/(a − 1)³ with respect to a. -/
theorem derivative_of_tc_sensitivity_factor (a : ℝ) (ha : 0 < a) (hne : (a - 1) ^ 2 ≠ 0) (hne1 : (a - 1) ^ 3 ≠ 0) :
    deriv (fun a ↦ a / (a - 1) ^ 2) a = (-(a + 1)) / (a - 1) ^ 3 := by
  have hder : HasDerivAt (fun a ↦ a / (a - 1) ^ 2) _ a :=
    (hasDerivAt_id' _).fun_div (((hasDerivAt_id' _).sub_const 1).fun_pow 2) hne
  rw [hder.deriv]
  grind

end ApparentActivationEnergyOfEntropyDriven
